import Mathlib

/-!
# MP2 energy of four-electron ions at large Z: the 2s² → 2p² term and its fine-structure correction

Consider an ion 1s²2s² of large nuclear charge Z in second-order Møller–Plesset (MP2) theory, with energies in hartree and a termwise expansion in 1/Z assumed. Through order Z⁰, the 2s–2p exchange integral is ks·Z + k0 and the Fock gap ε(2p) − ε(2s) is gs·Z + g0. Each of the three excitations 2s² → 2p² contributes minus the squared exchange integral divided by twice the gap. Together they give the MP2 slope (coefficient of Z), e₂ = −3·ks²/(2·gs).

A fine-structure model keeps the orbitals and Coulomb integrals and adds first-order Dirac level shifts. The gaps from 2s to 2p(j=1/2) and 2p(j=3/2) become gs·Z and (gs + sg)·Z, where sg = α²Z³/32 is held fixed and α is the fine-structure constant. The differentiation variable u is 1/Z in the first theorem and the fine-structure parameter sg in the last.
-/

open Real

namespace MpEnergyOfFourElectronIons

/-- For positive ks, gs, k0 and g0, the 2s² → 2p² contribution to the MP2 energy divided by Z, −3(ks + k0·u)²/(2(gs + g0·u)), has derivative e₂·(2·k0/ks − g0/gs) with respect to u = 1/Z at u = 0. -/
theorem in_shell_mp2_constant_term (ks gs k0 g0 : ℝ) (hks : 0 < ks) (hgs : 0 < gs) (hk0 : 0 < k0) (hg0 : 0 < g0)
    (hne : 2 * (gs + g0 * 0) ≠ 0) :
    deriv (fun u ↦ (-3) * (ks + k0 * u) ^ 2 / (2 * (gs + g0 * u))) 0 = (-3) * ks ^ 2 / (2 * gs) * (2 * k0 / ks - g0 / gs) := by
  have hder : HasDerivAt (fun u ↦ (-3) * (ks + k0 * u) ^ 2 / (2 * (gs + g0 * u))) _ 0 :=
    (((((hasDerivAt_id' _).const_mul k0).const_add ks).fun_pow 2).const_mul (-3)).fun_div ((((hasDerivAt_id' _).const_mul g0).const_add gs).const_mul 2) (by positivity)
  rw [hder.deriv]
  field_simp
  ring

/-- For positive ks, gs and sg, the contributions −ks²/(2·gs) of the 2p(j=1/2) pair and −ks²/(gs + sg) of the 2p(j=3/2) pairs to the MP2 slope add up to e₂ times the factor 1 − 2·sg/(3(gs + sg)). -/
theorem mp2_slope_with_fine_structure_factorizes (ks gs sg : ℝ) (hks : 0 < ks) (hgs : 0 < gs) (hsg : 0 < sg) :
    (-ks ^ 2) / (2 * gs) - ks ^ 2 / (gs + sg) = (-3) * ks ^ 2 / (2 * gs) * (1 - 2 * sg / (3 * (gs + sg))) := by
  field_simp
  ring

/-- For positive gs, the factor 1 − 2u/(3(gs + u)) by which fine structure multiplies the MP2 slope has derivative −2/(3·gs) with respect to the fine-structure parameter u at u = 0. -/
theorem fine_structure_factor_derivative_at_zero_splitting (gs : ℝ) (hgs : 0 < gs) (hne : 3 * (gs + 0) ≠ 0) :
    deriv (fun u ↦ 1 - 2 * u / (3 * (gs + u))) 0 = (-2) / (3 * gs) := by
  have hder : HasDerivAt (fun u ↦ 1 - 2 * u / (3 * (gs + u))) _ 0 :=
    (((hasDerivAt_id' _).const_mul 2).fun_div (((hasDerivAt_id' _).const_add gs).const_mul 3) (by positivity)).const_sub 1
  rw [hder.deriv]
  field_simp
  ring

end MpEnergyOfFourElectronIons
